import Mathlib

/-!
# Thermionic-to-tunnelling crossover at a metal–semiconductor contact: two derivatives

Electrons cross a planar contact between a metal and a uniformly doped n-type semiconductor (donor density N, parabolic band, depletion approximation, no image force, WKB transmission). The barrier top lies E_b above the bulk conduction-band edge. The energy E of motion normal to the interface, measured from that edge, is parametrised by th > 0 through η = E/E_b = 1/cosh²(th).

qs is the elementary charge, es the semiconductor's permittivity ε_r ε₀, ms the effective mass, hb the reduced Planck constant ħ, and kTs the thermal energy kT. Neither ms nor es depends on doping or temperature. Thermal activation to the barrier top has the exponent E_b/kTs, and tunnelling at the band edge has the exponent E_b/E00, where E00 = (qs·hb/2)·√(N/(ms·es)). The two exponents are equal at the crossover doping N_x = 4·ms·es·kTs²/(qs²·hb²).
-/

open Real

namespace ThermionicToTunnellingCrossoverAtA

/-- For th > 0, the derivative of the relative energy η = 1/cosh²(th) with respect to th is −2·tanh(th)/cosh²(th). -/
theorem deriv_relative_energy_wrt_parameter (th : ℝ) (hth : 0 < th) :
    deriv (fun th ↦ 1 / (cosh th) ^ 2) th = (-2) * tanh th / (cosh th) ^ 2 := by
  have hder : HasDerivAt (fun th ↦ 1 / (cosh th) ^ 2) _ th :=
    (hasDerivAt_const _ 1).fun_div ((hasDerivAt_id' _).cosh.fun_pow 2) (by positivity)
  rw [hder.deriv]
  simp only [Real.sinh_eq, Real.cosh_eq, Real.tanh_eq_sinh_div_cosh]
  field_simp
  ring

/-- For positive qs, es, ms, hb and kTs, the crossover doping N_x = 4·ms·es·kTs²/(qs²·hb²) satisfies kTs·d(ln N_x)/d(kTs) = 2, with qs, es, ms and hb held fixed. -/
theorem crossover_doping_log_slope_in_thermal_energy_eq_two (qs es ms hb kTs : ℝ) (hqs : 0 < qs) (hes : 0 < es) (hms : 0 < ms) (hhb : 0 < hb)
    (hkTs : 0 < kTs) :
    kTs * deriv (fun kTs ↦ log (4 * ms * es * kTs ^ 2 / (qs ^ 2 * hb ^ 2))) kTs = 2 := by
  have hder : HasDerivAt (fun kTs ↦ log (4 * ms * es * kTs ^ 2 / (qs ^ 2 * hb ^ 2))) _ kTs :=
    ((((hasDerivAt_id' _).fun_pow 2).const_mul (4 * ms * es)).div_const (qs ^ 2 * hb ^ 2)).log (by positivity)
  rw [hder.deriv]
  field_simp
  ring

end ThermionicToTunnellingCrossoverAtA
